import Mathlib

/-!
# Power, efficiency and constancy of a steady-state heat engine

A steady-state Markov engine with local detailed balance works between temperatures Thi (hot) and Tlo (cold); kk is Boltzmann's constant, Pw power, et efficiency, η_C = 1 − Tlo/Thi. sigS is the entropy production rate divided by kk, Dp the work's variance rate, Tht half the sum over jumps of flux times squared hot-bath heat, etB the uncertainty relation's efficiency limit.

In linear response, electrons hop along chains with site energy ε between electrodes at T = Tlo and T + δT, with electrical conductance G, Seebeck magnitude s = ε/(eT) and parallel lattice heat conductance K. Here xe = ε/(kk·T), uu = V/(s·δT) is load voltage over open-circuit voltage, zz = Gs²T/K the figure of merit, PS = Pw/(KT), eRel = et/η_C. dd is η_C or, for the chains, its leading order δT/T. The expressions for sigS, etB, PS and eRel are hypotheses.
-/

open Real

namespace PowerEfficiencyAndConstancyOfA

/-- If the engine takes the heat current Pw/et from the hot bath and gives Pw/et − Pw to the cold bath, its entropy production rate in units of kk is Pw·(η_C − et)/(et·kk·Tlo). -/
theorem entropy_production_from_power_and_efficiency (Pw Tlo Thi kk et sigS : ℝ) (hPw : 0 < Pw) (hTlo : 0 < Tlo) (hThi : 0 < Thi)
    (hkk : 0 < kk) (het : 0 < et)
    (esigS : sigS = (Pw / et - Pw) / (kk * Tlo) - Pw / (et * kk * Thi)) :
    sigS = Pw * (1 - Tlo / Thi - et) / (et * kk * Tlo) := by
  subst esigS
  field_simp
  ring

/-- The ratio Pw²/(Dp·sigS) that enters the uncertainty relation for the work equals Pw·et·kk·Tlo/((η_C − et)·Dp). -/
theorem work_uncertainty_ratio_from_power_and_efficiency (Pw Tlo Thi kk et Dp sigS : ℝ) (hPw : 0 < Pw) (hTlo : 0 < Tlo) (hThi : 0 < Thi)
    (hkk : 0 < kk) (het : 0 < et) (hDp : 0 < Dp) (hne : Dp * sigS ≠ 0)
    (hne1 : (1 - Tlo / Thi - et) * Dp ≠ 0)
    (esigS : sigS = (Pw / et - Pw) / (kk * Tlo) - Pw / (et * kk * Thi)) :
    Pw ^ 2 / (Dp * sigS) = Pw * et * kk * Tlo / ((1 - Tlo / Thi - et) * Dp) := by
  subst esigS
  field_simp
  ring

/-- At the efficiency etB = dd/(1 + 2·Pw·kk·Tlo/Dp), where dd is the Carnot efficiency, the uncertainty ratio of the work equals 1/2. -/
theorem work_uncertainty_ratio_eq_half_at_efficiency_limit (Pw Tlo kk Dp dd etB : ℝ) (hPw : 0 < Pw) (hTlo : 0 < Tlo) (hkk : 0 < kk) (hDp : 0 < Dp)
    (hdd : 0 < dd) (hne : (dd - etB) * Dp ≠ 0)
    (eetB : etB = dd / (1 + 2 * Pw * kk * Tlo / Dp)) :
    Pw * etB * kk * Tlo / ((dd - etB) * Dp) = 1 / 2 := by
  subst eetB
  field_simp
  ring

/-- The squared hot-bath heat current (Pw/et)², divided by the weighted activity Tht and by the entropy production rate sigS, equals the ratio of the power to Tht·et·(η_C − et)/(kk·Tlo). -/
theorem heat_activity_ratio_from_power_and_efficiency (Pw Tlo Thi kk et Tht sigS : ℝ) (hPw : 0 < Pw) (hTlo : 0 < Tlo) (hThi : 0 < Thi)
    (hkk : 0 < kk) (het : 0 < et) (hTht : 0 < Tht) (hne : Tht * sigS ≠ 0)
    (hne1 : Tht * et * (1 - Tlo / Thi - et) ≠ 0)
    (esigS : sigS = (Pw / et - Pw) / (kk * Tlo) - Pw / (et * kk * Thi)) :
    (Pw / et) ^ 2 / (Tht * sigS) = Pw * kk * Tlo / (Tht * et * (1 - Tlo / Thi - et)) := by
  subst esigS
  field_simp
  ring

/-- At fixed xe and uu, the hot minus the cold electrode's Fermi occupation at the site energy has derivative xe·(1 − uu)·f·(1 − f) with respect to dd = δT/T at dd = 0, where f = 1/(exp xe + 1). -/
theorem fermi_occupation_difference_linear_coefficient (xe uu : ℝ) (hxe : 0 < xe) (huu : 0 < uu) :
    deriv (fun dd ↦ 1 / (exp (xe / (1 + dd)) + 1) - 1 / (exp (xe - uu * xe * dd) + 1)) 0 = xe * (1 - uu) * exp xe / (exp xe + 1) ^ 2 := by
  have hder : HasDerivAt (fun dd ↦ 1 / (exp (xe / (1 + dd)) + 1) - 1 / (exp (xe - uu * xe * dd) + 1)) _ 0 :=
    ((hasDerivAt_const _ 1).fun_div (((hasDerivAt_const _ xe).fun_div ((hasDerivAt_id' _).const_add 1) (by positivity)).exp.add_const 1) (by positivity)).fun_sub ((hasDerivAt_const _ 1).fun_div ((((hasDerivAt_id' _).const_mul (uu * xe)).const_sub xe).exp.add_const 1) (by positivity))
  rw [hder.deriv]
  ring

/-- With the linear-response power and efficiency of the chains with a lattice heat leak, the entropy production rate divided by K, written as PS·(1 − eRel)/eRel, equals dd²·(1 + zz·(1 − uu)²). -/
theorem linear_response_entropy_production_with_heat_leak (zz dd uu PS eRel : ℝ) (hzz : 0 < zz) (hdd : 0 < dd) (huu : 0 < uu)
    (hne : 1 + zz * (1 - uu) ≠ 0) (hne1 : eRel ≠ 0) (ePS : PS = zz * dd ^ 2 * uu * (1 - uu))
    (eeRel : eRel = zz * uu * (1 - uu) / (1 + zz * (1 - uu))) :
    PS * (1 - eRel) / eRel = dd ^ 2 * (1 + zz * (1 - uu) ^ 2) := by
  subst eeRel ePS
  grind

/-- In linear response, the ratio of the scaled power PS to (1 + zz)·dd²·eRel·(1 − eRel), the limit that the uncertainty relation for the hot-bath heat sets on it, equals 1 − zz·uu²/((1 + zz)·(1 + zz·(1 − uu)²)). -/
theorem linear_response_heat_uncertainty_ratio (zz dd uu PS eRel : ℝ) (hzz : 0 < zz) (hdd : 0 < dd) (huu : 0 < uu)
    (hne : 1 + zz * (1 - uu) ≠ 0) (hne1 : (1 + zz) * dd ^ 2 * eRel * (1 - eRel) ≠ 0)
    (hne2 : (1 + zz) * (1 + zz * (1 - uu) ^ 2) ≠ 0) (ePS : PS = zz * dd ^ 2 * uu * (1 - uu))
    (eeRel : eRel = zz * uu * (1 - uu) / (1 + zz * (1 - uu))) :
    PS / ((1 + zz) * dd ^ 2 * eRel * (1 - eRel)) = 1 - zz * uu ^ 2 / ((1 + zz) * (1 + zz * (1 - uu) ^ 2)) := by
  subst eeRel ePS
  grind

/-- At the load uu = m/(m + 1) with m = √(1 + zz), the linear-response efficiency relative to Carnot, zz·uu·(1 − uu)/(1 + zz·(1 − uu)), equals (m − 1)/(m + 1). -/
theorem relative_efficiency_at_load_m_over_m_plus_one (zz : ℝ) (hzz : 0 < zz) (hne : 1 + zz * (1 - √(1 + zz) / (√(1 + zz) + 1)) ≠ 0) :
    zz * (√(1 + zz) / (√(1 + zz) + 1)) * (1 - √(1 + zz) / (√(1 + zz) + 1)) / (1 + zz * (1 - √(1 + zz) / (√(1 + zz) + 1))) = (√(1 + zz) - 1) / (√(1 + zz) + 1) := by
  grind

end PowerEfficiencyAndConstancyOfA
